import Mathlib

/-!
# Carbon and chromium profiles ahead of a planar SiC front growing from a silicon–chromium solution

A flat SiC front grows at speed v from a silicon–chromium solution containing carbon; z is the distance from the front into the liquid. The concentrations (atoms per volume) in the diffusion layer are steady in this moving frame. Each solute follows Fick's law with constant diffusivity, and crystal and liquid both move at speed v towards negative z. The crystal has a fixed carbon concentration and accepts no chromium.

Dd is the diffusivity of carbon, CL its concentration in the liquid at the front and Cz its concentration at z. dC is the crystal's carbon concentration minus CL, so the crystal holds CL + dC. Dm is the diffusivity of chromium, Mc its concentration in the liquid at the front and Mz its concentration at z. The quantities v, Dd, Dm, CL, dC and Mc are positive. A prime denotes d/dz.
-/

open Real

namespace CarbonAndChromiumProfilesAheadOf

/-- At every z > 0, the carbon profile Cz = CL + dC·(1 − exp(−v·z/Dd)) satisfies Dd·Cz′ + v·Cz = v·(CL + dC). The carbon flux towards the front, by diffusion and motion together, thus equals the flux that the crystal carries away. -/
theorem carbon_profile_satisfies_steady_flux_balance (z v Dd dC CL Cz : ℝ) (hz : 0 < z) (hv : 0 < v) (hDd : 0 < Dd) (hdC : 0 < dC)
    (hCL : 0 < CL) (eCz : Cz = CL + dC * (1 - exp ((-v) * z / Dd))) :
    Dd * deriv (fun z ↦ CL + dC * (1 - exp ((-v) * z / Dd))) z + v * Cz = v * (CL + dC) := by
  subst eCz
  have hder : HasDerivAt (fun z ↦ CL + dC * (1 - exp ((-v) * z / Dd))) _ z :=
    (((((hasDerivAt_id' _).const_mul (-v)).div_const Dd).exp.const_sub 1).const_mul dC).const_add CL
  rw [hder.deriv]
  field_simp
  ring

/-- The carbon profile CL + dC·(1 − exp(−v·z/Dd)) has the slope v·dC/Dd at the front, z = 0. -/
theorem carbon_profile_slope_at_front (v Dd dC CL : ℝ) (hv : 0 < v) (hDd : 0 < Dd) (hdC : 0 < dC) (hCL : 0 < CL) :
    deriv (fun z ↦ CL + dC * (1 - exp ((-v) * z / Dd))) 0 = v * dC / Dd := by
  have hder : HasDerivAt (fun z ↦ CL + dC * (1 - exp ((-v) * z / Dd))) _ 0 :=
    (((((hasDerivAt_id' _).const_mul (-v)).div_const Dd).exp.const_sub 1).const_mul dC).const_add CL
  rw [hder.deriv]
  simp
  ring

/-- At every z > 0, the chromium profile Mz = Mc·exp(−v·z/Dm) satisfies Dm·Mz′ + v·Mz = 0. In the frame of the front, its diffusive flux cancels the flux carried by the motion. -/
theorem chromium_profile_has_zero_net_flux (z v Mc Dm Mz : ℝ) (hz : 0 < z) (hv : 0 < v) (hMc : 0 < Mc) (hDm : 0 < Dm)
    (eMz : Mz = Mc * exp ((-v) * z / Dm)) :
    Dm * deriv (fun z ↦ Mc * exp ((-v) * z / Dm)) z + v * Mz = 0 := by
  subst eMz
  have hder : HasDerivAt (fun z ↦ Mc * exp ((-v) * z / Dm)) _ z :=
    (((hasDerivAt_id' _).const_mul (-v)).div_const Dm).exp.const_mul Mc
  rw [hder.deriv]
  field_simp
  ring

end CarbonAndChromiumProfilesAheadOf
